import Mathlib

/-!
# Neutral and charged oxygen coverages on an n-type oxide

O₂ adsorbs on an n-type oxide, in equilibrium with the gas and the oxide's electrons. Sites interact only through the upward band bending V (in volts). Each site is empty, holds neutral O₂ or holds O₂⁻, with statistical weights 1, x and xf.

Here x = p/p½ is the oxygen pressure divided by the half-filling pressure for neutral binding alone. The factor f = exp[(Δ − eV)/(k_B T)] involves the depth Δ of the molecule's acceptor level below the Fermi level at flat bands, the elementary charge e and the thermal energy k_B T.

The weights sum to Z = 1 + x + xf. The neutral coverage is θ₀ = x/Z and the charged coverage is θ₋ = xf/Z. The theorems treat x and f as independent positive real numbers, and log is the natural logarithm.
-/

open Real

namespace NeutralAndChargedOxygenCoveragesOn

/-- At fixed x, f times the derivative of log Z with respect to f equals the charged coverage θ₋ = xf/(1 + x + xf). -/
theorem charged_coverage_from_log_weight_sum (x f : ℝ) (hx : 0 < x) (hf : 0 < f) :
    f * deriv (fun f ↦ log (1 + x + x * f)) f = x * f / (1 + x + x * f) := by
  have hder : HasDerivAt (fun f ↦ log (1 + x + x * f)) _ f :=
    (((hasDerivAt_id' _).const_mul x).const_add (1 + x)).log (by positivity)
  rw [hder.deriv]
  ring

/-- The charged coverage xf/(1 + x + xf) can be written as f/(1 + 1/x + f). -/
theorem charged_coverage_in_terms_of_inverse_pressure (x f : ℝ) (hx : 0 < x) (hf : 0 < f) :
    x * f / (1 + x + x * f) = f / (1 + 1 / x + f) := by
  field_simp
  ring

/-- At fixed f, the derivative of the charged coverage θ₋ = f/(1 + 1/x + f) with respect to the reduced pressure x is f/Z². -/
theorem charged_coverage_pressure_derivative_at_fixed_f (x f : ℝ) (hx : 0 < x) (hf : 0 < f) :
    deriv (fun x ↦ f / (1 + 1 / x + f)) x = f / (1 + x + x * f) ^ 2 := by
  have hder : HasDerivAt (fun x ↦ f / (1 + 1 / x + f)) _ x :=
    (hasDerivAt_const _ f).fun_div ((((hasDerivAt_const _ 1).fun_div (hasDerivAt_id' _) (by positivity)).const_add 1).add_const f) (by positivity)
  rw [hder.deriv]
  field_simp
  ring

/-- At fixed reduced pressure x, the derivative of the charged coverage θ₋ = f/(1 + 1/x + f) with respect to f is x(1 + x)/Z². -/
theorem charged_coverage_f_derivative_at_fixed_pressure (x f : ℝ) (hx : 0 < x) (hf : 0 < f) :
    deriv (fun f ↦ f / (1 + 1 / x + f)) f = x * (1 + x) / (1 + x + x * f) ^ 2 := by
  have hder : HasDerivAt (fun f ↦ f / (1 + 1 / x + f)) _ f :=
    (hasDerivAt_id' _).fun_div ((hasDerivAt_id' _).const_add (1 + 1 / x)) (by positivity)
  rw [hder.deriv]
  field_simp
  ring

/-- The fraction 1 − θ₋ of sites that are empty or hold a neutral molecule equals (1 + x)/Z. -/
theorem fraction_of_uncharged_sites (x f : ℝ) (hx : 0 < x) (hf : 0 < f) :
    1 - x * f / (1 + x + x * f) = (1 + x) / (1 + x + x * f) := by
  field_simp
  ring

/-- At fixed f, x times the derivative of log Z with respect to x equals θ₋ + (1 − θ₋)x/(1 + x). This is the charged coverage plus the Langmuir fraction x/(1 + x) of the remaining sites. -/
theorem log_weight_sum_gives_charged_plus_langmuir_coverage (x f : ℝ) (hx : 0 < x) (hf : 0 < f) :
    x * deriv (fun x ↦ log (1 + x + x * f)) x = x * f / (1 + x + x * f) + (1 - x * f / (1 + x + x * f)) * x / (1 + x) := by
  have hder : HasDerivAt (fun x ↦ log (1 + x + x * f)) _ x :=
    (((hasDerivAt_id' _).const_add 1).fun_add ((hasDerivAt_id' _).mul_const f)).log (by positivity)
  rw [hder.deriv]
  field_simp
  ring

end NeutralAndChargedOxygenCoveragesOn
